import Mathlib

/-!
# Lognormal particle sizes in light scattering: completing the square and the effect of a mistaken width

A dilute suspension of Rayleigh-scattering spheres has a lognormal number distribution of diameters d, with median d_g and geometric standard deviation σ_g. The logarithmic size u = ln(d/d_g) is Gaussian with mean zero and standard deviation w = ln σ_g. Weighting by dᵏ (k = 3 for volume, k = 6 for scattered intensity) multiplies its density by d_gᵏ·exp(k·u). The light-scattering cumulant diameter is ⟨d⁶⟩/⟨d⁵⟩ = d_g·exp(11w²/2), with averages taken by number, and the volume-median diameter is d_g·exp(3w²).

In the second theorem, x is σ_g and log is the natural logarithm. Mistakenly using x instead of log x as the Gaussian width raises the squared width by x² − (log x)². This multiplies the cumulant diameter by exp[(11/2)(x² − (log x)²)] and the volume median by exp[3(x² − (log x)²)].
-/

open Real

namespace LognormalParticleSizesInLightScattering

/-- For positive power k and width w, the exponent k·u − u²/(2w²) of the dᵏ-weighted density equals the constant k²w²/2 plus the exponent of a Gaussian of the same width w centred at u = k·w². -/
theorem weighted_lognormal_exponent_complete_square (u k w : ℝ) (hk : 0 < k) (hw : 0 < w) :
    k * u - u ^ 2 / (2 * w ^ 2) = k ^ 2 * w ^ 2 / 2 - (u - k * w ^ 2) ^ 2 / (2 * w ^ 2) := by
  field_simp
  ring

/-- For x > 0, the difference x² − (log x)² between the mistaken and the correct squared width has derivative 2(x² − log x)/x with respect to the geometric standard deviation x. -/
theorem deriv_squared_width_excess (x : ℝ) (hx : 0 < x) :
    deriv (fun x ↦ x ^ 2 - (log x) ^ 2) x = 2 * (x ^ 2 - log x) / x := by
  have hder : HasDerivAt (fun x ↦ x ^ 2 - (log x) ^ 2) _ x :=
    ((hasDerivAt_id' _).fun_pow 2).fun_sub (((hasDerivAt_id' _).log (by positivity)).fun_pow 2)
  rw [hder.deriv]
  field_simp
  ring

end LognormalParticleSizesInLightScattering
